import Mathlib

/-!
# Bending of a cantilever by a swelling film

A cantilever is a thin, linearly elastic plate with free edges, thickness t and biaxial modulus Ms. The film on its top face has biaxial modulus mrat·Ms and thickness rrat·t; detached, it would swell by the isotropic strain es. In the thin-film limit it exerts the surface stress (force per length, tension positive) s₊ = −mrat·Ms·rrat·t·es, while the bottom face has s₋ = 0. Force and moment balance give the midplane strain −(s₊ + s₋)/(Ms·t) and the curvature 6(s₊ − s₋)/(Ms·t²), positive for upward curling. The strain at height z above the midplane is the midplane strain minus curvature times z.

For a (111)-oriented cubic layer, c11, c12, c44 are the stiffness constants, Acub = c11 + 2·c12, e0 is the isotropic in-plane strain, and etas is the normal strain minus e0. The normal stress is Acub·(e0 + etas/3) + 4·c44·etas/3.
-/

open Real

namespace BendingOfACantileverByA

/-- In a (111)-oriented cubic layer with etas = −3·Acub·e0/(Acub + 4·c44), the term Acub·(e0 + etas/3) equals −4·c44·etas/3, so the stress normal to the layer is zero. -/
theorem normal_stress_vanishes_in_111_layer (c44 e0 c11 c12 Acub etas : ℝ) (hc44 : 0 < c44) (hc11 : 0 < c11) (hc12 : 0 < c12)
    (eAcub : Acub = c11 + 2 * c12) (eetas : etas = (-3) * Acub * e0 / (Acub + 4 * c44)) :
    Acub * (e0 + etas / 3) = (-4) * c44 * etas / 3 := by
  subst eetas eAcub
  field_simp
  ring

/-- With the surface stress of the thin swelling film on top and none on the bottom, the curvature 6(s₊ − s₋)/(Ms·t²) equals −6·mrat·rrat·es/t. -/
theorem thin_film_curvature_from_swelling_strain (t Ms mrat rrat es : ℝ) (ht : 0 < t) (hMs : 0 < Ms) (hmrat : 0 < mrat) (hrrat : 0 < rrat) :
    6 * ((-mrat) * Ms * rrat * t * es - 0) / (Ms * t ^ 2) = (-6) * mrat * rrat * es / t := by
  field_simp
  ring

/-- In the thin-film limit, the strain of the plate's top face, which is the midplane strain minus the curvature times t/2, equals 4·mrat·rrat·es. -/
theorem thin_film_top_face_strain (t Ms mrat rrat es : ℝ) (ht : 0 < t) (hMs : 0 < Ms) (hmrat : 0 < mrat) (hrrat : 0 < rrat) :
    (-((-mrat) * Ms * rrat * t * es + 0)) / (Ms * t) - 6 * ((-mrat) * Ms * rrat * t * es - 0) / (Ms * t ^ 2) * t / 2 = 4 * mrat * rrat * es := by
  field_simp
  ring

end BendingOfACantileverByA
